import Mathlib

/-!
# Landau-level prefactors in the grand potential of a Dirac cone

Non-interacting electrons occupy a three-dimensional Dirac cone with velocities vx, vy, vz, gap 2Δ and chemical potential μ, in a uniform magnetic field along z. Here es is the elementary charge, hs is ħ, and vb = (vx·vy·vz)^(1/3) is the velocity of the cone rescaled to be isotropic. In theorems with vb, Bs is the rescaled field, vb/vz times the physical one; otherwise it is the physical field.

The following are taken as given. Landau levels obey E² = Δ² + p² + n·b, where p is ħ times velocity times wave number along the field, and b = 2·es·hs·vb²·Bs (rescaled) or 2·es·hs·vx·vy·Bs (unrescaled). Each level n ≥ 1 carries two pairs ±E per orbital state. The rescaled cone's grand potential per volume has the field-quadratic part b²·Ls/(48π²·hs³·vb³), where Ls = ∫dE/√(E² − Δ²) from max(Δ, |μ|) to an energy cutoff.
-/

open Real

namespace LandauLevelPrefactorsInTheGrand

/-- For the rescaled isotropic cone, twice the Landau degeneracy per area, es·Bs/(2π·hs), times the number of longitudinal states per length and per unit p, 1/(2π·hs·vb), equals b/(4π²·hs³·vb³) with b = 2·es·hs·vb²·Bs. -/
theorem isotropic_state_count_in_terms_of_level_spacing (vb Bs es hs : ℝ) (hvb : 0 < vb) (hBs : 0 < Bs) (hes : 0 < es) (hhs : 0 < hs) :
    2 * (es * Bs / (2 * π * hs)) / (2 * π * hs * vb) = 2 * es * hs * vb ^ 2 * Bs / (4 * π ^ 2 * hs ^ 3 * vb ^ 3) := by
  field_simp
  ring

/-- With b = 2·es·hs·vb²·Bs, the quadratic term b²·Ls/(48π²·hs³·vb³) of the grand potential per volume equals es²·vb·Ls·Bs²/(12π²·hs), where Bs is the rescaled field. -/
theorem isotropic_quadratic_grand_potential_in_terms_of_field (vb Bs Ls es hs : ℝ) (hvb : 0 < vb) (hBs : 0 < Bs) (hLs : 0 < Ls) (hes : 0 < es)
    (hhs : 0 < hs) :
    (2 * es * hs * vb ^ 2 * Bs) ^ 2 * Ls / (48 * π ^ 2 * hs ^ 3 * vb ^ 3) = es ^ 2 * vb * Ls * Bs ^ 2 / (12 * π ^ 2 * hs) := by
  field_simp
  ring

/-- For the anisotropic cone in a physical field Bs along z, twice the Landau degeneracy per area, es·Bs/(2π·hs), times the number of longitudinal states per length and per unit p, 1/(2π·hs·vz), equals b/(4π²·hs³·vx·vy·vz) with b = 2·es·hs·vx·vy·Bs. -/
theorem anisotropic_state_count_in_terms_of_level_spacing (vx vy vz Bs es hs : ℝ) (hvx : 0 < vx) (hvy : 0 < vy) (hvz : 0 < vz) (hBs : 0 < Bs)
    (hes : 0 < es) (hhs : 0 < hs) :
    2 * (es * Bs / (2 * π * hs)) / (2 * π * hs * vz) = 2 * es * hs * vx * vy * Bs / (4 * π ^ 2 * hs ^ 3 * vx * vy * vz) := by
  field_simp
  ring

end LandauLevelPrefactorsInTheGrand
